import Mathlib

/-!
# Sensitivity of via radius and surface resistance to the loop reactance

Two equal, parallel cylindrical vias of radius a at centre-to-centre pitch p carry opposite currents at angular frequency ω. The metal is ohmic, the permeability is μ₀ everywhere, and the skin depth is much smaller than both a and the gap p − 2a. With cosh u = p/(2a) and surface resistance Rₛ, the loop resistance and reactance per length are taken to be R = Rₛ coth u/(πa) and X = X₀u + R, where X₀ = ωμ₀/π. Inverting gives u = (X − R)/X₀, 2a/p = 1/cosh u and Rₛ = (πp/2) R sinh u/cosh²u.

In the theorems, rr is R, xx is X and k is X₀, all positive; uf is u, and rsf is R sinh u/cosh²u = 2Rₛ/(πp). Derivatives are with respect to X at fixed R and X₀, with the pitch held constant.
-/

open Real

namespace SensitivityOfViaRadiusAndSurface

/-- With u = (X − R)/X₀, the logarithmic derivative of the scaled radius 2a/p = 1/cosh u with respect to the reactance X, at fixed R, is −tanh u/X₀. -/
theorem radius_log_derivative_wrt_reactance (rr xx k uf : ℝ) (hrr : 0 < rr) (hxx : 0 < xx) (hk : 0 < k) (euf : uf = (xx - rr) / k) :
    deriv (fun xx ↦ 1 / cosh ((xx - rr) / k)) xx * cosh uf = (-tanh uf) / k := by
  subst euf
  have hder : HasDerivAt (fun xx ↦ 1 / cosh ((xx - rr) / k)) _ xx :=
    (hasDerivAt_const _ 1).fun_div (((hasDerivAt_id' _).sub_const rr).div_const k).cosh (by positivity)
  rw [hder.deriv]
  simp only [Real.sinh_eq, Real.cosh_eq, Real.tanh_eq_sinh_div_cosh]
  field_simp
  ring

/-- For u = (X − R)/X₀ nonzero, the logarithmic derivative of the scaled surface resistance 2Rₛ/(πp) = R sinh u/cosh²u with respect to the reactance X, at fixed R, is (coth u − 2 tanh u)/X₀. -/
theorem surface_resistance_log_derivative_wrt_reactance (rr xx k uf rsf : ℝ) (hrr : 0 < rr) (hxx : 0 < xx) (hk : 0 < k) (hne : rsf ≠ 0)
    (hne1 : tanh uf ≠ 0) (euf : uf = (xx - rr) / k)
    (ersf : rsf = rr * sinh uf / (cosh uf) ^ 2) :
    deriv (fun xx ↦ rr * sinh ((xx - rr) / k) / (cosh ((xx - rr) / k)) ^ 2) xx / rsf = (1 / tanh uf - 2 * tanh uf) / k := by
  subst ersf euf
  have hder : HasDerivAt (fun xx ↦ rr * sinh ((xx - rr) / k) / (cosh ((xx - rr) / k)) ^ 2) _ xx :=
    ((((hasDerivAt_id' _).sub_const rr).div_const k).sinh.const_mul rr).fun_div ((((hasDerivAt_id' _).sub_const rr).div_const k).cosh.fun_pow 2) (by positivity)
  rw [hder.deriv]
  simp only [Real.sinh_eq, Real.cosh_eq, Real.tanh_eq_sinh_div_cosh]
  field_simp
  ring

end SensitivityOfViaRadiusAndSurface
